import Mathlib

/-!
# Interface matching for an electron in a spherical germanium dot in oxide

An electron occupies the ground s level of a germanium sphere of radius R in infinite SiO₂. Its band is isotropic and parabolic, with constant masses mᵢ inside and mₒ outside. The potential is zero inside and V₀ outside; E is the level and B = V₀ − E its binding energy.

With s = r/R the scaled distance from the centre, the envelope function ψ is proportional to sin(xs)/s inside and exp(−ys)/s outside. Here x = R√(2mᵢE)/ħ is the dimensionless wave number and y = R√(2mₒB)/ħ the dimensionless decay constant. At the interface s = 1, the logarithmic derivative (dψ/ds)/ψ equals R(dψ/dr)/ψ.

Continuity of ψ and of (dψ/dr)/m there (the BenDaniel–Duke conditions) gives x cot x = 1 − (mᵢ/mₒ)(1 + y). Eliminating the masses yields the level equation (1 + y)/y² = q, where q = (E/B)(1 − x cot x)/x².
-/

open Real

namespace InterfaceMatchingForAnElectronIn

/-- For x > 0 with sin x ≠ 0, the inner solution sin(xs)/s has the logarithmic derivative x cot x − 1 with respect to s at the interface s = 1. -/
theorem inner_log_derivative_at_interface (x : ℝ) (hx : 0 < x) (hne : sin (x * 1) / 1 ≠ 0) (hne1 : sin x ≠ 0) :
    deriv (fun s ↦ sin (x * s) / s) 1 / (sin (x * 1) / 1) = x * cos x / sin x - 1 := by
  have hder : HasDerivAt (fun s ↦ sin (x * s) / s) _ 1 :=
    ((hasDerivAt_id' _).const_mul x).sin.fun_div (hasDerivAt_id' _) (by positivity)
  rw [hder.deriv]
  field_simp

/-- For y > 0, the outer solution exp(−ys)/s has the logarithmic derivative −(1 + y) with respect to s at the interface s = 1. -/
theorem outer_log_derivative_at_interface (y : ℝ) (hy : 0 < y) :
    deriv (fun s ↦ exp ((-y) * s) / s) 1 / (exp ((-y) * 1) / 1) = -(1 + y) := by
  have hder : HasDerivAt (fun s ↦ exp ((-y) * s) / s) _ 1 :=
    ((hasDerivAt_id' _).const_mul (-y)).exp.fun_div (hasDerivAt_id' _) (by positivity)
  rw [hder.deriv]
  field_simp
  ring

/-- For q > 0, the dimensionless decay constant y = (1 + √(1 + 4q))/(2q) satisfies the level equation (1 + y)/y² = q. -/
theorem decay_constant_formula_solves_level_equation (q : ℝ) (hq : 0 < q) :
    (1 + (1 + √(1 + 4 * q)) / (2 * q)) / ((1 + √(1 + 4 * q)) / (2 * q)) ^ 2 = q := by
  grind

/-- For y > 0, the side (1 + y)/y² of the level equation has the negative logarithmic slope −d ln[(1 + y)/y²]/d ln y = (2 + y)/(1 + y). -/
theorem negative_log_slope_of_decay_side_of_level_equation (y : ℝ) (hy : 0 < y) :
    (-y) * deriv (fun y ↦ (1 + y) / y ^ 2) y / ((1 + y) / y ^ 2) = (2 + y) / (1 + y) := by
  have hder : HasDerivAt (fun y ↦ (1 + y) / y ^ 2) _ y :=
    ((hasDerivAt_id' _).const_add 1).fun_div ((hasDerivAt_id' _).fun_pow 2) (by positivity)
  rw [hder.deriv]
  field_simp
  ring

end InterfaceMatchingForAnElectronIn
